import Mathlib

/-!
# Fringe contrast of a line mask under cross-quadrupole illumination

A thin binary mask with lines along y and pitch p is imaged with scalar fields, in focus and without aberrations. Four mutually incoherent poles illuminate it: the x pair carries the power fraction f (1/2 for the cross quadrupole, 1 for the dipole), the y pair 1 − f. Each x pole transmits the zeroth and one first diffraction order, each y pole only the zeroth. These orders have amplitudes a0 and a1, with r = a1/a0. The phase ph is 2πx/p, with a space centred at x = 0. For point poles the intensity is I = f(a0² + a1² + 2·a0·a1·cos ph) + (1 − f)a0², and the contrast is (I(0) − I(p/2))/(I(0) + I(p/2)). For disc poles clipped by the pupil rim, ep is the fraction of each transmitted order lost; an x pole loses its two orders on opposite edges.
-/

open Real

namespace FringeContrastOfALineMask

/-- For positive r and f, the contrast formed from the intensities f(1 + r)² + (1 − f) at the space centre and f(1 − r)² + (1 − f) at the line centre, in units of a0², equals 2fr/(1 + fr²), provided their sum is nonzero. -/
theorem point_pole_contrast_formula (r f : ℝ) (hr : 0 < r) (hf : 0 < f)
    (hne : f * (1 + r) ^ 2 + f * (1 - r) ^ 2 + 2 * (1 - f) ≠ 0) :
    (f * (1 + r) ^ 2 - f * (1 - r) ^ 2) / (f * (1 + r) ^ 2 + f * (1 - r) ^ 2 + 2 * (1 - f)) = 2 * f * r / (1 + f * r ^ 2) := by
  grind

/-- For r > 0, the cross-quadrupole contrast r/(1 + r²/2) divided by the dipole contrast 2r/(1 + r²) equals (1 + r²)/(2 + r²). -/
theorem quadrupole_to_dipole_contrast_ratio (r : ℝ) (hr : 0 < r) :
    r / (1 + r ^ 2 / 2) / (2 * r / (1 + r ^ 2)) = (1 + r ^ 2) / (2 + r ^ 2) := by
  field_simp

/-- Let a fraction 1 − 2·ep of each x pole transmit both orders, a fraction ep only the zeroth and a fraction ep only the first, while a fraction 1 − ep of each y pole transmits the zeroth. The summed intensity equals the unclipped mean a0² + f·a1² times 1 − ep, plus the unclipped modulation 2f·a0·a1·cos ph times 1 − 2·ep. -/
theorem clipping_scales_mean_intensity_and_modulation (a0 a1 ph f ep : ℝ) (ha0 : 0 < a0) (ha1 : 0 < a1) (hf : 0 < f) (hep : 0 < ep) :
    f * ((1 - 2 * ep) * (a0 ^ 2 + a1 ^ 2 + 2 * a0 * a1 * cos ph) + ep * a0 ^ 2 + ep * a1 ^ 2) + (1 - f) * (1 - ep) * a0 ^ 2 = (1 - ep) * (a0 ^ 2 + f * a1 ^ 2) + (1 - 2 * ep) * 2 * f * a0 * a1 * cos ph := by
  ring

end FringeContrastOfALineMask
